import Mathlib

/-!
# Slope of the surface energy against ln p under dissociative adsorption

An ideal gas of molecules X₂ at pressure p and fixed temperature T is in equilibrium with a planar solid surface that binds it as single atoms. The surface has Nₛ equivalent, independent sites per area, each holding at most one atom. The surface energy is taken as γ = γ₀ − NₛkT ln(1 + √(Kp)), and the coverage as θ = √(Kp)/(1 + √(Kp)). Here γ₀ is the bare surface's energy, k is Boltzmann's constant, and K is the equilibrium constant for adsorbing one molecule on two sites; γ₀, Nₛ and K do not depend on p.

Both theorems differentiate (γ − γ₀)/(NₛkT). In the theorem with variable u, u is ln p and b is √K, in a fixed pressure unit, so b·exp(u/2) = √(Kp). In the theorem with variable y, y is p and b is K itself.
-/

open Real

namespace SlopeOfTheSurfaceEnergyAgainst

/-- For b = √K > 0 and u = ln p > 0, the derivative of (γ − γ₀)/(NₛkT) = −ln(1 + b·exp(u/2)) with respect to u is −b·exp(u/2)/(2(1 + b·exp(u/2))), which is −θ/2. -/
theorem reduced_surface_energy_deriv_log_pressure_eq_neg_half_coverage (b u : ℝ) (hb : 0 < b) (hu : 0 < u) :
    deriv (fun u ↦ -log (1 + b * exp (u / 2))) u = (-b) * exp (u / 2) / (2 * (1 + b * exp (u / 2))) := by
  have hder : HasDerivAt (fun u ↦ -log (1 + b * exp (u / 2))) _ u :=
    (((((hasDerivAt_id' _).div_const 2).exp.const_mul b).const_add 1).log (by positivity)).fun_neg
  rw [hder.deriv]
  field_simp

/-- For pressure y > 0 and equilibrium constant b > 0, the pressure times the derivative of (γ − γ₀)/(NₛkT) = −ln(1 + √(by)) with respect to the pressure is −√(by)/(2(1 + √(by))), which is −θ/2. -/
theorem pressure_mul_reduced_surface_energy_deriv_eq_neg_half_coverage (y b : ℝ) (hy : 0 < y) (hb : 0 < b) :
    y * deriv (fun y ↦ -log (1 + √(b * y))) y = (-√(b * y)) / (2 * (1 + √(b * y))) := by
  have hder : HasDerivAt (fun y ↦ -log (1 + √(b * y))) _ y :=
    (((((hasDerivAt_id' _).const_mul b).sqrt (by positivity)).const_add 1).log (by positivity)).fun_neg
  rw [hder.deriv]
  grind

end SlopeOfTheSurfaceEnergyAgainst
